import Mathlib

/-!
# Rate equations and capture flux for annihilating interstitials and vacancies

Interstitials and vacancies, present in equal numbers, diffuse with the same diffusivity D and annihilate in pairs with rate constant k. In the mean-field description both concentrations are uniform and equal; n0 is the initial density of each species and s the time since the start. With random placement, half the mean magnitude of the local concentration difference is a lower bound on the density of each species. For the excess of the density over the value of this bound at a chosen reference time, u0 is the initial value in a comparison decay law, and s is then the time since the reference time. For capture, Rs is the radius of an absorbing sphere and r the distance from its centre. The steady concentration relative to its distant value is 1 − Rs/r, and the relative diffusivity of a pair is 2D.
-/

open Real

namespace RateEquationsAndCaptureFluxFor

/-- The mean-field density n0/(1 + n0·k·s) has a time derivative equal to −k times its square. -/
theorem mean_field_density_satisfies_rate_equation (s n0 k : ℝ) (hs : 0 < s) (hn0 : 0 < n0) (hk : 0 < k) :
    deriv (fun s ↦ n0 / (1 + n0 * k * s)) s = (-k) * (n0 / (1 + n0 * k * s)) ^ 2 := by
  have hder : HasDerivAt (fun s ↦ n0 / (1 + n0 * k * s)) _ s :=
    (hasDerivAt_const _ n0).fun_div (((hasDerivAt_id' _).const_mul (n0 * k)).const_add 1) (by positivity)
  rw [hder.deriv]
  field_simp
  ring

/-- The comparison decay law 1/(1/u0 + k·s) for the excess density has a time derivative equal to −k times its square. -/
theorem comparison_decay_satisfies_quadratic_rate_equation (s k u0 : ℝ) (hs : 0 < s) (hk : 0 < k) (hu0 : 0 < u0) :
    deriv (fun s ↦ 1 / (1 / u0 + k * s)) s = (-k) * (1 / (1 / u0 + k * s)) ^ 2 := by
  have hder : HasDerivAt (fun s ↦ 1 / (1 / u0 + k * s)) _ s :=
    (hasDerivAt_const _ 1).fun_div (((hasDerivAt_id' _).const_mul k).const_add (1 / u0)) (by positivity)
  rw [hder.deriv]
  field_simp
  ring

/-- For the relative concentration 1 − Rs/r and the relative diffusivity 2D, the inward flux through a sphere of radius r, per unit distant concentration, is 8π·D·Rs. -/
theorem inward_flux_eq_eight_pi_diffusivity_mul_capture_radius (r D Rs : ℝ) (hr : 0 < r) (hD : 0 < D) (hRs : 0 < Rs) :
    4 * π * r ^ 2 * 2 * D * deriv (fun r ↦ 1 - Rs / r) r = 8 * π * D * Rs := by
  have hder : HasDerivAt (fun r ↦ 1 - Rs / r) _ r :=
    ((hasDerivAt_const _ Rs).fun_div (hasDerivAt_id' _) (by positivity)).const_sub 1
  rw [hder.deriv]
  field_simp
  ring

end RateEquationsAndCaptureFluxFor
